import Mathlib

/-!
# Temperature ramp and square-root speed law of a travelling hot current filament

A current filament of constant width Wq travels at constant speed vq through a transistor into cold material. The power Pq is released uniformly in the filament, and the heat stays where it is released. Cq is the heat capacity per volume and Sq the heated cross-section normal to the motion. The coordinate xi = x − vq·t is the position relative to the front wall, so the filament occupies −Wq < xi < 0. T is the temperature rise above ambient.

Each wall moves outward at the velocity mq·(V − Vco − kq·T). Here mq is the wall mobility (velocity per volt), V the common voltage, Vco the voltage at which on and off states coexist at ambient temperature, and kq its rise per kelvin. Constant width then requires vq = mq·kq·ΔT/2, where ΔT = Pq/(Cq·Sq·vq) is the temperature rise at the rear wall. All parameters are positive.
-/

open Real

namespace TemperatureRampAndSquareRootSpeed

/-- The linear temperature profile T(xi) = −Pq·xi/(Cq·Sq·vq·Wq) satisfies −Cq·Sq·vq·dT/dxi = Pq/Wq, the adiabatic heating equation inside the filament in the moving frame. -/
theorem linear_ramp_satisfies_adiabatic_heating_equation (Cq Sq Pq Wq vq xi : ℝ) (hCq : 0 < Cq) (hSq : 0 < Sq) (hPq : 0 < Pq) (hWq : 0 < Wq)
    (hvq : 0 < vq) :
    (-Cq) * Sq * vq * deriv (fun xi ↦ (-Pq) * xi / (Cq * Sq * vq * Wq)) xi = Pq / Wq := by
  have hder : HasDerivAt (fun xi ↦ (-Pq) * xi / (Cq * Sq * vq * Wq)) _ xi :=
    ((hasDerivAt_id' _).const_mul (-Pq)).div_const (Cq * Sq * vq * Wq)
  rw [hder.deriv]
  field_simp

/-- The speed v = √(mq·kq·Pq/(2·Cq·Sq)) satisfies v = mq·kq·Pq/(2·Cq·Sq·v), the condition for steady motion that combines the wall law with the temperature rise at the rear wall. -/
theorem square_root_speed_satisfies_steady_motion_condition (mq kq Cq Sq Pq : ℝ) (hmq : 0 < mq) (hkq : 0 < kq) (hCq : 0 < Cq) (hSq : 0 < Sq)
    (hPq : 0 < Pq) :
    mq * kq * Pq / (2 * Cq * Sq * √(mq * kq * Pq / (2 * Cq * Sq))) = √(mq * kq * Pq / (2 * Cq * Sq)) := by
  grind

end TemperatureRampAndSquareRootSpeed
